import Mathlib

/-!
# Sensitivity of a π-shifting EUV absorber's intensity to its optical constants

A plane wave from vacuum crosses a uniform absorber film on a mirror, reflects once and returns. The film has refractive index n = 1 − δ + iβ. In the theorems, ds is δ, the refractive index decrement, and bs is β, the absorption index; both are positive. Reflections at the film's faces are neglected, and the model is first order in δ and β.

The thickness is always retuned so that the double pass shifts the phase by π relative to vacuum. The returning intensity relative to that from the bare mirror is then R_π = exp(−A), with A = 2πβ/δ. The theorems take the resulting expression ln R_π = −2πβ/δ as given and differentiate it with respect to one optical constant, holding the other fixed.
-/

open Real

namespace SensitivityOfAShiftingEuvAbsorber

/-- At fixed β, δ times the derivative of ln R_π = −2πβ/δ with respect to δ equals A = 2πβ/δ. -/
theorem log_retuned_intensity_sensitivity_to_delta (ds bs : ℝ) (hds : 0 < ds) (hbs : 0 < bs) :
    ds * deriv (fun ds ↦ (-2) * π * bs / ds) ds = 2 * π * bs / ds := by
  have hder : HasDerivAt (fun ds ↦ (-2) * π * bs / ds) _ ds :=
    (hasDerivAt_const _ ((-2) * π * bs)).fun_div (hasDerivAt_id' _) (by positivity)
  rw [hder.deriv]
  field_simp
  ring

/-- At fixed δ, β times the derivative of ln R_π = −2πβ/δ with respect to β equals −A = −2πβ/δ. -/
theorem log_retuned_intensity_sensitivity_to_beta (ds bs : ℝ) (hds : 0 < ds) (hbs : 0 < bs) :
    bs * deriv (fun bs ↦ (-2) * π * bs / ds) bs = (-2) * π * bs / ds := by
  have hder : HasDerivAt (fun bs ↦ (-2) * π * bs / ds) _ bs :=
    ((hasDerivAt_id' _).const_mul ((-2) * π)).div_const ds
  rw [hder.deriv]
  ring

end SensitivityOfAShiftingEuvAbsorber
